import Mathlib

/-!
# Density dependence in a plasmon-pole model of diamond

A plasmon-pole model of diamond describes n valence electrons per volume, with free-electron mass m and charge −e, by one pole per wavevector. Its static screening combines a gap term, a Thomas–Fermi term and a recoil term.

The Thomas–Fermi term refers to a spin-unpolarized free-electron gas. With En the Fermi energy, mm the electron mass and hh the reduced Planck constant ħ, its density is n = (√(2·mm·En))³/(3π²·hh³).

At long wavelength the pole frequency obeys ω₀² = ωp² + ωg², with plasma frequency ωp and gap frequency ωg. The static electronic dielectric constant is κ = 1 + ωp²/ωg². Here x is the density n, a is e²/(ε₀m) and g is ωg². Thus ωp² = a·x, ω₀ = √(a·x + g) and κ = 1 + a·x/g. The variables En, mm, hh, x, a and g are positive.
-/

open Real

namespace DensityDependenceInAPlasmonPole

/-- For the spin-unpolarized free-electron gas, the derivative of the density n with respect to the Fermi energy En equals 3n/(2·En). -/
theorem density_derivative_with_respect_to_fermi_energy (En mm hh : ℝ) (hEn : 0 < En) (hmm : 0 < mm) (hhh : 0 < hh) :
    deriv (fun En ↦ (√(2 * mm * En)) ^ 3 / (3 * π ^ 2 * hh ^ 3)) En = 3 * (√(2 * mm * En)) ^ 3 / (3 * π ^ 2 * hh ^ 3) / (2 * En) := by
  have hder : HasDerivAt (fun En ↦ (√(2 * mm * En)) ^ 3 / (3 * π ^ 2 * hh ^ 3)) _ En :=
    ((((hasDerivAt_id' _).const_mul (2 * mm)).sqrt (by positivity)).fun_pow 3).div_const (3 * π ^ 2 * hh ^ 3)
  rw [hder.deriv]
  grind

/-- At fixed gap frequency, the logarithmic derivative of the long-wavelength pole frequency with respect to the density, (n/ω₀)·dω₀/dn, equals (1 − 1/κ)/2. -/
theorem pole_log_derivative_in_density_at_fixed_gap (x a g : ℝ) (hx : 0 < x) (ha : 0 < a) (hg : 0 < g) :
    deriv (fun x ↦ √(a * x + g)) x * x / √(a * x + g) = (1 - 1 / (1 + a * x / g)) / 2 := by
  have hder : HasDerivAt (fun x ↦ √(a * x + g)) _ x :=
    (((hasDerivAt_id' _).const_mul a).add_const g).sqrt (by positivity)
  rw [hder.deriv]
  field_simp
  rw [Real.sq_sqrt (by positivity)]
  ring

end DensityDependenceInAPlasmonPole
